import Mathlib

/-!
# Lifetime of N₂O destroyed in the upper atmosphere: the two-box model

N₂O is emitted into a well-mixed troposphere and photolysed only in a well-mixed stratosphere. Transfer and loss are first order, with constant positive coefficients: ru for upward transfer, rd for downward transfer and rk for photolysis. The following model results are taken as given. The lifetime, steady burden divided by emission rate, is Tsym = 1/ru + (1 + rd/ru)/rk. The Damköhler number is Dsym = rk/(ru + rd). The slow and fast relaxation times, ta and tb, are positive and distinct, and their sum is the lifetime. Of a pulse released into the troposphere at time zero, the fraction surviving at time t is Gsym = (ta·exp(−t/ta) − tb·exp(−t/tb))/(ta − tb). The area under this survival curve from t onward is Qsym = (ta²·exp(−t/ta) − tb²·exp(−t/tb))/(ta − tb).
-/

open Real

namespace LifetimeOfNODestroyedIn

/-- At fixed ru and rd, the derivative of ln(lifetime) with respect to ln rk, written as rk·(dTsym/drk)/Tsym, equals −1/(1 + Dsym). -/
theorem log_log_sensitivity_of_lifetime_to_photolysis (ru rd rk Dsym Tsym : ℝ) (hru : 0 < ru) (hrd : 0 < rd) (hrk : 0 < rk)
    (eDsym : Dsym = rk / (ru + rd)) (eTsym : Tsym = 1 / ru + (1 + rd / ru) / rk) :
    rk * deriv (fun rk ↦ 1 / ru + (1 + rd / ru) / rk) rk / Tsym = (-1) / (1 + Dsym) := by
  subst eTsym eDsym
  have hder : HasDerivAt (fun rk ↦ 1 / ru + (1 + rd / ru) / rk) _ rk :=
    ((hasDerivAt_const _ (1 + rd / ru)).fun_div (hasDerivAt_id' _) (by positivity)).const_add (1 / ru)
  rw [hder.deriv]
  field_simp
  ring

/-- The mean number of visits of a molecule to the stratosphere, 1 + rd/rk, multiplied by the sum of the mean durations of one tropospheric stay, 1/ru, and one stratospheric stay, 1/(rk + rd), equals the lifetime Tsym. -/
theorem mean_visits_times_mean_stays_eq_lifetime (ru rd rk Tsym : ℝ) (hru : 0 < ru) (hrd : 0 < rd) (hrk : 0 < rk)
    (eTsym : Tsym = 1 / ru + (1 + rd / ru) / rk) :
    (1 + rd / rk) * (1 / ru + 1 / (rk + rd)) = Tsym := by
  subst eTsym
  field_simp
  ring

/-- For t > 0, minus the derivative with respect to t of the remaining area, (ta²·exp(−t/ta) − tb²·exp(−t/tb))/(ta − tb), equals the surviving fraction Gsym. -/
theorem neg_time_derivative_of_remaining_area_eq_surviving_fraction (t ta tb Gsym : ℝ) (ht : 0 < t) (hta : 0 < ta) (htb : 0 < tb) (hne : ta - tb ≠ 0)
    (eGsym : Gsym = (ta * exp ((-t) / ta) - tb * exp ((-t) / tb)) / (ta - tb)) :
    -deriv (fun t ↦ (ta ^ 2 * exp ((-t) / ta) - tb ^ 2 * exp ((-t) / tb)) / (ta - tb)) t = Gsym := by
  subst eGsym
  have hder : HasDerivAt (fun t ↦ (ta ^ 2 * exp ((-t) / ta) - tb ^ 2 * exp ((-t) / tb)) / (ta - tb)) _ t :=
    ((((hasDerivAt_id' _).fun_neg.div_const ta).exp.const_mul (ta ^ 2)).fun_sub (((hasDerivAt_id' _).fun_neg.div_const tb).exp.const_mul (tb ^ 2))).div_const (ta - tb)
  rw [hder.deriv]
  field_simp
  ring

/-- For t > 0, the product of the lifetime ta + tb and the surviving fraction Gsym, minus the remaining area Qsym, equals ta·tb·(exp(−t/ta) − exp(−t/tb))/(ta − tb). -/
theorem lifetime_times_surviving_fraction_sub_remaining_area (t ta tb Gsym Qsym : ℝ) (ht : 0 < t) (hta : 0 < ta) (htb : 0 < tb) (hne : ta - tb ≠ 0)
    (eGsym : Gsym = (ta * exp ((-t) / ta) - tb * exp ((-t) / tb)) / (ta - tb))
    (eQsym : Qsym = (ta ^ 2 * exp ((-t) / ta) - tb ^ 2 * exp ((-t) / tb)) / (ta - tb)) :
    (ta + tb) * Gsym - Qsym = ta * tb * (exp ((-t) / ta) - exp ((-t) / tb)) / (ta - tb) := by
  subst eQsym eGsym
  ring

end LifetimeOfNODestroyedIn
